import Mathlib

/-!
# Sheath voltages in a symmetric capacitive discharge

A capacitive discharge burns between plane electrodes a at x = 0 and b at x = L. Singly charged ions have a uniform, constant density n; the bulk is field-free, and the sheaths contain no electrons. The sheath widths are taken as w − am·sin θ at a and w + am·sin θ at b, where w is the mean width and am the oscillation amplitude. The phase θ = ωt of the rf voltage is called t in the first theorem and th in the others. The constant kap is en/ε₀, with e the elementary charge, and x is the position. A sheath voltage is the bulk potential minus that of the adjacent electrode, and equals kap/2 times the squared width. The discharge voltage is the potential of a minus that of b, with amplitude V1.
-/

open Real

namespace SheathVoltagesInASymmetricCapacitive

/-- The expressions for the electric field in sheath a and in sheath b have the same derivative with respect to the phase t at fixed x. -/
theorem sheath_fields_have_equal_phase_derivatives (x kap w am L t : ℝ) (hx : 0 < x) (hkap : 0 < kap) (hw : 0 < w) (ham : 0 < am)
    (hL : 0 < L) (ht : 0 < t) :
    deriv (fun t ↦ (-kap) * (w - am * sin t - x)) t = deriv (fun t ↦ kap * (x - L + w + am * sin t)) t := by
  have hder1 : HasDerivAt (fun t ↦ (-kap) * (w - am * sin t - x)) _ t :=
    ((((hasDerivAt_id' _).sin.const_mul am).const_sub w).sub_const x).const_mul (-kap)
  have hder2 : HasDerivAt (fun t ↦ kap * (x - L + w + am * sin t)) _ t :=
    (((hasDerivAt_id' _).sin.const_mul am).const_add (x - L + w)).const_mul kap
  rw [hder1.deriv, hder2.deriv]
  ring

/-- The voltage of sheath b minus that of sheath a is a pure sine of the phase, with amplitude 2·kap·w·am. -/
theorem sheath_voltage_difference_is_sinusoidal (kap w am th : ℝ) (hkap : 0 < kap) (hw : 0 < w) (ham : 0 < am) :
    kap / 2 * ((w + am * sin th) ^ 2 - (w - am * sin th) ^ 2) = 2 * kap * w * am * sin th := by
  ring

/-- The mean sheath voltage kap/2·(w² + am²/2), divided by the discharge voltage amplitude 2·kap·w·am, equals (w/am + am/(2w))/4. -/
theorem mean_sheath_voltage_over_discharge_amplitude (kap w am : ℝ) (hkap : 0 < kap) (hw : 0 < w) (ham : 0 < am) :
    kap / 2 * (w ^ 2 + am ^ 2 / 2) / (2 * kap * w * am) = (w / am + am / (2 * w)) / 4 := by
  field_simp
  ring

/-- For sheaths that just collapse once per cycle (w = am), with voltages V1/4·(1 + sin th)² at b and V1/4·(1 − sin th)² at a, the difference is the discharge voltage V1·sin th. -/
theorem collapsing_sheath_voltages_differ_by_discharge_voltage (V1 th : ℝ) (hV1 : 0 < V1) :
    V1 / 4 * (1 + sin th) ^ 2 - V1 / 4 * (1 - sin th) ^ 2 = V1 * sin th := by
  ring

end SheathVoltagesInASymmetricCapacitive
